import Mathlib

/-!
# Van der Waals and solvent-excluded areas of two fused spheres

Two overlapping hard spheres, neither containing the other, have radii R1, R2 and centre distance d. A solvent probe of radius rp cannot have its centre inside the enlarged spheres of radii S1 = R1+rp, S2 = R2+rp. The signed distances from centres 1, 2 to the spheres' intersection plane, positive towards the other centre, are x1, x2; for the enlarged spheres they are X1, X2.

The area formulas are taken as given. The van der Waals area, bounding the spheres' union, is Agen = 2π(R1²+R2²) + π(R1+R2)(d+(R1−R2)²/d). The solvent-excluded surface consists of two convex patches, which the probe touches, and a re-entrant toroidal patch. For equal spheres, Rs is the common radius and ph the angle with d/2 = (Rs+rp)·sin(ph); a probe touching both has its centre at distance (Rs+rp)·cos(ph) from the axis.
-/

open Real

namespace VanDerWaalsAndSolventExcluded

/-- The signed distances x1 and x2 from the two centres to the intersection plane add up to the centre distance d. -/
theorem plane_distances_sum_to_centre_distance (R1 R2 d x1 x2 : ℝ) (hR1 : 0 < R1) (hR2 : 0 < R2) (hd : 0 < d)
    (ex1 : x1 = (d ^ 2 + R1 ^ 2 - R2 ^ 2) / (2 * d))
    (ex2 : x2 = (d ^ 2 + R2 ^ 2 - R1 ^ 2) / (2 * d)) :
    x1 + x2 = d := by
  subst ex2 ex1
  field_simp
  ring

/-- In the plane at signed distance x1 from centre 1, the cross-sections of the two spheres have the same squared radius. -/
theorem cross_sections_agree_at_intersection_plane (R1 R2 d x1 : ℝ) (hR1 : 0 < R1) (hR2 : 0 < R2) (hd : 0 < d)
    (ex1 : x1 = (d ^ 2 + R1 ^ 2 - R2 ^ 2) / (2 * d)) :
    R1 ^ 2 - x1 ^ 2 = R2 ^ 2 - (x1 - d) ^ 2 := by
  subst ex1
  field_simp
  ring

/-- The squared radius R1² − x1² of the circle common to both spheres equals ((R1+R2)² − d²)(d² − (R1−R2)²)/(4d²). -/
theorem intersection_circle_radius_sq_factorised (R1 R2 d x1 : ℝ) (hR1 : 0 < R1) (hR2 : 0 < R2) (hd : 0 < d)
    (ex1 : x1 = (d ^ 2 + R1 ^ 2 - R2 ^ 2) / (2 * d)) :
    R1 ^ 2 - x1 ^ 2 = ((R1 + R2) ^ 2 - d ^ 2) * (d ^ 2 - (R1 - R2) ^ 2) / (4 * d ^ 2) := by
  subst ex1
  field_simp
  ring

/-- At d = R1 + R2, the van der Waals area formula gives 4π(R1² + R2²), the area of two whole spheres. -/
theorem vdw_area_at_external_tangency (R1 R2 : ℝ) (hR1 : 0 < R1) (hR2 : 0 < R2) :
    2 * π * (R1 ^ 2 + R2 ^ 2) + π * (R1 + R2) * (R1 + R2 + (R1 - R2) ^ 2 / (R1 + R2)) = 4 * π * (R1 ^ 2 + R2 ^ 2) := by
  field_simp
  ring

/-- For unequal radii, the van der Waals area formula evaluated at d = R1 − R2 gives 4πR1², the area of sphere 1. For R1 > R2 this is the distance at which sphere 2 touches sphere 1 from inside. -/
theorem vdw_area_at_internal_tangency (R1 R2 : ℝ) (hR1 : 0 < R1) (hR2 : 0 < R2) (hne : R1 - R2 ≠ 0) :
    2 * π * (R1 ^ 2 + R2 ^ 2) + π * (R1 + R2) * (R1 - R2 + (R1 - R2) ^ 2 / (R1 - R2)) = 4 * π * R1 ^ 2 := by
  field_simp
  ring

/-- Enlarging both radii by the probe radius changes the signed distance from centre 1 to the intersection plane by rp(R1 − R2)/d. -/
theorem intersection_plane_shift_on_enlargement (R1 R2 d rp S1 S2 X1 x1 : ℝ) (hR1 : 0 < R1) (hR2 : 0 < R2) (hd : 0 < d) (hrp : 0 < rp)
    (eS1 : S1 = R1 + rp) (eS2 : S2 = R2 + rp)
    (eX1 : X1 = (d ^ 2 + S1 ^ 2 - S2 ^ 2) / (2 * d))
    (ex1 : x1 = (d ^ 2 + R1 ^ 2 - R2 ^ 2) / (2 * d)) :
    X1 = x1 + rp * (R1 - R2) / d := by
  subst ex1 eX1 eS2 eS1
  ring

/-- The squared radius S2² − X2² of the circle where the enlarged spheres meet equals ((S1+S2)² − d²)(d² − (R1−R2)²)/(4d²). -/
theorem probe_centre_circle_radius_sq_factorised (R1 R2 d rp S1 S2 X1 X2 : ℝ) (hR1 : 0 < R1) (hR2 : 0 < R2) (hd : 0 < d) (hrp : 0 < rp)
    (eS1 : S1 = R1 + rp) (eS2 : S2 = R2 + rp)
    (eX1 : X1 = (d ^ 2 + S1 ^ 2 - S2 ^ 2) / (2 * d)) (eX2 : X2 = d - X1) :
    S2 ^ 2 - X2 ^ 2 = ((S1 + S2) ^ 2 - d ^ 2) * (d ^ 2 - (R1 - R2) ^ 2) / (4 * d ^ 2) := by
  subst eX2 eX1 eS2 eS1
  field_simp
  ring

/-- The exposed area 2πS1(S1 + X1) of enlarged sphere 1, multiplied by (R1/S1)², equals 2πR1²(1 + X1/S1), the area formula for the convex patch on sphere 1. -/
theorem convex_patch_area_from_scaled_enlarged_sphere (R1 R2 d rp S1 S2 X1 : ℝ) (hR1 : 0 < R1) (hR2 : 0 < R2) (hd : 0 < d) (hrp : 0 < rp)
    (eS1 : S1 = R1 + rp) (eS2 : S2 = R2 + rp)
    (eX1 : X1 = (d ^ 2 + S1 ^ 2 - S2 ^ 2) / (2 * d)) :
    (R1 / S1) ^ 2 * 2 * π * S1 * (S1 + X1) = 2 * π * R1 ^ 2 * (1 + X1 / S1) := by
  subst eX1 eS2 eS1
  field_simp

/-- With the probe radius set to zero, the area formulas for the two convex patches add up to the van der Waals area Agen. -/
theorem convex_area_at_zero_probe_radius_eq_vdw_area (R1 R2 d Agen : ℝ) (hR1 : 0 < R1) (hR2 : 0 < R2) (hd : 0 < d) (hne : R1 + 0 ≠ 0)
    (hne1 : R2 + 0 ≠ 0)
    (eAgen : Agen = 2 * π * (R1 ^ 2 + R2 ^ 2) + π * (R1 + R2) * (d + (R1 - R2) ^ 2 / d)) :
    2 * π * R1 ^ 2 * (1 + (d ^ 2 + (R1 + 0) ^ 2 - (R2 + 0) ^ 2) / (2 * d) / (R1 + 0)) + 2 * π * R2 ^ 2 * (1 + (d - (d ^ 2 + (R1 + 0) ^ 2 - (R2 + 0) ^ 2) / (2 * d)) / (R2 + 0)) = Agen := by
  subst eAgen
  field_simp
  ring

/-- The squared radius of enlarged sphere 1 exceeds that of sphere 1 by rp² + 2·R1·rp. -/
theorem enlarged_radius_sq_sub_radius_sq (R1 rp S1 : ℝ) (hR1 : 0 < R1) (hrp : 0 < rp) (eS1 : S1 = R1 + rp) :
    S1 ^ 2 - R1 ^ 2 = rp ^ 2 + 2 * R1 * rp := by
  subst eS1
  ring

/-- For equal spheres, the van der Waals area minus the convex and toroidal parts of the solvent-excluded area, all written in terms of ph, equals 4π·rp·(Rs + rp)·(sin(ph) − ph·cos(ph)). -/
theorem equal_spheres_vdw_minus_excluded_area (rp Rs ph : ℝ) (hrp : 0 < rp) (hRs : 0 < Rs) (hph : 0 < ph) :
    4 * π * Rs * (Rs + (Rs + rp) * sin ph) - 4 * π * Rs ^ 2 * (1 + sin ph) - 4 * π * rp * ((Rs + rp) * cos ph * ph - rp * sin ph) = 4 * π * rp * (Rs + rp) * (sin ph - ph * cos ph) := by
  ring

end VanDerWaalsAndSolventExcluded
